import Mathlib

/-!
# Uptake of a reactive vapour by a resist at finite binding rate

A vapour diffuses with constant diffusivity Dd into a non-swelling, isothermal half-space of resist. It binds irreversibly to immobile sites of initial number density s0, at the rate kk × mobile density × vacant-site density. The mobile density just inside the surface is held at cs for the exposure time t, and storage of mobile molecules is neglected. The resulting uptake M (bound molecules per area), taken as given here, obeys

M² = 2·Dd·s0·(cs·t − (1−exp(−kk·cs·t))/kk).

The reduced exposure is th = kk·cs·t, the length scale is λ = √(Dd/(kk·s0)), and b is a factor stretching depths. Write m² = 2·(th−1+exp(−th)) for the squared reduced uptake and g = th−2+(th+2)·exp(−th) for an auxiliary function. The local growth exponent is n = d(ln M)/d(ln t). The ratio of the square-root law √(2·Dd·s0·cs·t), which is wrong at finite kk, to M is ρ.
-/

open Real

namespace UptakeOfAReactiveVapourBy

/-- The squared uptake can be written as M² = s0²·λ²·m², with λ² = Dd/(kk·s0) and m² taken at the reduced exposure th = kk·cs·t. -/
theorem squared_uptake_in_reduced_variables (t Dd kk s0 cs : ℝ) (ht : 0 < t) (hDd : 0 < Dd) (hkk : 0 < kk) (hs0 : 0 < s0)
    (hcs : 0 < cs) :
    2 * Dd * s0 * (cs * t - (1 - exp ((-kk) * cs * t)) / kk) = s0 ^ 2 * (Dd / (kk * s0)) * 2 * (kk * cs * t - 1 + exp ((-kk) * cs * t)) := by
  field_simp
  ring

/-- Multiplying the exposure time by b² and dividing the binding rate constant by b² multiplies the squared uptake by b². -/
theorem squared_uptake_scaling_in_time_and_rate_constant (t Dd kk s0 cs b : ℝ) (ht : 0 < t) (hDd : 0 < Dd) (hkk : 0 < kk) (hs0 : 0 < s0)
    (hcs : 0 < cs) (hb : 0 < b) :
    2 * Dd * s0 * (cs * b ^ 2 * t - (1 - exp ((-(kk / b ^ 2)) * cs * b ^ 2 * t)) / (kk / b ^ 2)) = b ^ 2 * 2 * Dd * s0 * (cs * t - (1 - exp ((-kk) * cs * t)) / kk) := by
  field_simp

/-- At positive reduced exposure th, the derivative of the auxiliary function g with respect to th is g′ = 1 − (1 + th)·exp(−th). -/
theorem derivative_of_auxiliary_function (th : ℝ) (hth : 0 < th) :
    deriv (fun th ↦ th - 2 + (th + 2) * exp (-th)) th = 1 - (1 + th) * exp (-th) := by
  have hder : HasDerivAt (fun th ↦ th - 2 + (th + 2) * exp (-th)) _ th :=
    ((hasDerivAt_id' _).sub_const 2).fun_add (((hasDerivAt_id' _).add_const 2).fun_mul (hasDerivAt_id' _).fun_neg.exp)
  rw [hder.deriv]
  ring

/-- For th > 0 and m² ≠ 0, the expression th·(1 − exp(−th))/m² for the local growth exponent n equals 1 − g/m². -/
theorem growth_exponent_eq_one_sub_g_div_m_sq (th : ℝ) (hth : 0 < th) (hne : 2 * (th - 1 + exp (-th)) ≠ 0) :
    th * (1 - exp (-th)) / (2 * (th - 1 + exp (-th))) = 1 - (th - 2 + (th + 2) * exp (-th)) / (2 * (th - 1 + exp (-th))) := by
  grind

/-- For th > 0 and m² ≠ 0, the expression th·(1 − exp(−th))/m² for the local growth exponent n equals 1/2 + g′/m², where g′ = 1 − (1 + th)·exp(−th). -/
theorem growth_exponent_eq_half_add_deriv_g_div_m_sq (th : ℝ) (hth : 0 < th) (hne : 2 * (th - 1 + exp (-th)) ≠ 0) :
    th * (1 - exp (-th)) / (2 * (th - 1 + exp (-th))) = 1 / 2 + (1 - (1 + th) * exp (-th)) / (2 * (th - 1 + exp (-th))) := by
  grind

/-- For th > 0 and nonzero denominators, the squared ratio of the square-root law to the uptake, ρ² = 1/(1 − (1 − exp(−th))/th), satisfies 1 + 2/th − ρ² = 2·g/(th·m²). -/
theorem gap_between_one_add_two_div_th_and_squared_uptake_ratio (th : ℝ) (hth : 0 < th) (hne : 1 - (1 - exp (-th)) / th ≠ 0)
    (hne1 : th * 2 * (th - 1 + exp (-th)) ≠ 0) :
    1 + 2 / th - 1 / (1 - (1 - exp (-th)) / th) = 2 * (th - 2 + (th + 2) * exp (-th)) / (th * 2 * (th - 1 + exp (-th))) := by
  grind

end UptakeOfAReactiveVapourBy
